import Mathlib

/-!
# Parallel ray through Glaser's bell-shaped magnetic lens

An electron of constant momentum p passes a magnetic lens with the axial field B(z) = B₀/(1 + (z/a)²), where a is the half width at half maximum. The ray is paraxial, described in the frame that turns with the Larmor rotation, and enters parallel to the axis from z = −∞. The angle psi replaces the axial position through z = −a·cot(psi) and runs from 0 to π, so that d/dz = (sin²(psi)/a)·d/dpsi. The lens strength enters through w = √(1 + (eB₀a/(2p))²), with e the elementary charge. The symbol ray is the transverse coordinate of the ray divided by its incoming value, and slope is the derivative of ray with respect to z.
-/

open Real

namespace ParallelRayThroughGlaserSBell

/-- The ray sin(w·psi)/(w·sin(psi)) has the derivative (w·cos(w·psi)·sin(psi) − sin(w·psi)·cos(psi))/(w·a) with respect to z. -/
theorem slope_of_parallel_ray (psi w a slope : ℝ) (hpsi : 0 < psi) (hw : 0 < w) (ha : 0 < a) (hne : w * sin psi ≠ 0)
    (eslope : slope = (w * cos (w * psi) * sin psi - sin (w * psi) * cos psi) / (w * a)) :
    (sin psi) ^ 2 / a * deriv (fun psi ↦ sin (w * psi) / (w * sin psi)) psi = slope := by
  subst eslope
  have hder : HasDerivAt (fun psi ↦ sin (w * psi) / (w * sin psi)) _ psi :=
    ((hasDerivAt_id' _).const_mul w).sin.fun_div ((hasDerivAt_id' _).sin.const_mul w) hne
  rw [hder.deriv]
  grind

/-- The derivative of the slope with respect to z is −(w² − 1)·sin⁴(psi)/a² times the ray, as the paraxial ray equation in the bell-shaped field requires. -/
theorem parallel_ray_satisfies_paraxial_equation (psi w a ray : ℝ) (hpsi : 0 < psi) (hw : 0 < w) (ha : 0 < a) (hne : w * sin psi ≠ 0)
    (eray : ray = sin (w * psi) / (w * sin psi)) :
    (sin psi) ^ 2 / a * deriv (fun psi ↦ (w * cos (w * psi) * sin psi - sin (w * psi) * cos psi) / (w * a)) psi = (-(w ^ 2 - 1)) * (sin psi) ^ 4 / a ^ 2 * ray := by
  subst eray
  have hder : HasDerivAt (fun psi ↦ (w * cos (w * psi) * sin psi - sin (w * psi) * cos psi) / (w * a)) _ psi :=
    (((((hasDerivAt_id' _).const_mul w).cos.const_mul w).fun_mul (hasDerivAt_id' _).sin).fun_sub (((hasDerivAt_id' _).const_mul w).sin.fun_mul (hasDerivAt_id' _).cos)).div_const (w * a)
  rw [hder.deriv]
  field_simp
  ring

/-- At psi = π, the far end of the lens, the expression for the slope takes the value sin(πw)/(w·a). -/
theorem outgoing_slope_at_psi_eq_pi (w a : ℝ) (hw : 0 < w) (ha : 0 < a) :
    (w * cos (w * π) * sin π - sin (w * π) * cos π) / (w * a) = sin (π * w) / (w * a) := by
  simp
  ring

end ParallelRayThroughGlaserSBell
